import Mathlib

/-!
# Boundaries of Si₂N₂O between Si₃N₄ and SiO₂ in the oxygen–nitrogen pressure diagram

Pure solids Si₃N₄ (A), Si₂N₂O (B) and SiO₂ (C) exchange oxygen and nitrogen with an ideal-gas reservoir at fixed temperature; silicon stays in the solids. Here tau = RT, x = ln(p(N₂)/p°), y = ln(p(O₂)/p°), with standard pressure p°.

gSi, gN, gO are standard molar Gibbs energies of Si, N₂, O₂; muNit, muO are chemical potentials of N₂, O₂. Per mole of compound, GA, GB, GC are Gibbs energies and gA, gB, gC standard formation Gibbs energies. omA, omB, omC are grand potentials per mole of silicon; phA, phB, phC are reduced potentials, (omA − gSi)/tau and likewise.

d1, d2, dr are standard reaction Gibbs energies:
d1: 2Si₃N₄ + (3/2)O₂ → 3Si₂N₂O + N₂
d2: Si₂N₂O + (3/2)O₂ → 2SiO₂ + N₂
dr: Si₃N₄ + SiO₂ → 2Si₂N₂O

yab, ybc are y on the A/B and B/C boundaries.
-/

open Real

namespace BoundariesOfSiNOBetween

/-- For Si₃N₄ + SiO₂ → 2Si₂N₂O, the Gibbs energy change 2GB − GA − GC equals the same combination of formation energies, dr = 2gB − gA − gC. -/
theorem reaction_gibbs_energy_from_formation_energies (gA gB gC gSi gO gN GA GB GC dr : ℝ) (eGA : GA = gA + 3 * gSi + 2 * gN)
    (eGB : GB = gB + 2 * gSi + gN + gO / 2) (eGC : GC = gC + gSi + gO)
    (edr : dr = 2 * gB - gA - gC) :
    2 * GB - GA - GC = dr := by
  subst edr eGC eGB eGA
  ring

/-- The grand potential of Si₃N₄ per mole of silicon, measured from elemental silicon and divided by RT, equals gA/(3RT) − 2x/3. -/
theorem nitride_reduced_potential (x gA gSi gN tau GA muNit omA phA : ℝ) (htau : 0 < tau)
    (eGA : GA = gA + 3 * gSi + 2 * gN) (emuNit : muNit = gN + tau * x)
    (eomA : omA = GA / 3 - 4 / 3 * muNit / 2) (ephA : phA = gA / (3 * tau) - 2 * x / 3) :
    (omA - gSi) / tau = phA := by
  subst ephA eomA emuNit eGA
  field_simp
  ring

/-- The grand potential of Si₂N₂O per mole of silicon, measured from elemental silicon and divided by RT, equals gB/(2RT) − x/2 − y/4. -/
theorem oxynitride_reduced_potential (x y gB gSi gO gN tau GB muNit muO omB phB : ℝ) (htau : 0 < tau)
    (eGB : GB = gB + 2 * gSi + gN + gO / 2) (emuNit : muNit = gN + tau * x)
    (emuO : muO = gO + tau * y) (eomB : omB = GB / 2 - 1 / 2 * muO / 2 - muNit / 2)
    (ephB : phB = gB / (2 * tau) - x / 2 - y / 4) :
    (omB - gSi) / tau = phB := by
  subst ephB eomB emuO emuNit eGB
  field_simp
  ring

/-- The grand potential of SiO₂ per mole of silicon, measured from elemental silicon and divided by RT, equals gC/(RT) − y. -/
theorem silica_reduced_potential (y gC gSi gO tau GC muO omC phC : ℝ) (htau : 0 < tau) (eGC : GC = gC + gSi + gO)
    (emuO : muO = gO + tau * y) (eomC : omC = GC - 2 * muO / 2) (ephC : phC = gC / tau - y) :
    (omC - gSi) / tau = phC := by
  subst ephC eomC emuO eGC
  field_simp
  ring

/-- For the difference between the grand potentials of SiO₂ and Si₃N₄ per mole of silicon, minus the x-derivative divided by the y-derivative (assumed nonzero) is 2/3. This ratio is the slope dy/dx of the line on which the two potentials are equal. -/
theorem nitride_silica_line_slope_two_thirds (x y gA gC gSi gO gN tau : ℝ) (htau : 0 < tau)
    (hne : deriv (fun y ↦ gC + gSi + gO - 2 * (gO + tau * y) / 2 - ((gA + 3 * gSi + 2 * gN) / 3 - 4 / 3 * (gN + tau * x) / 2)) y ≠ 0) :
    (-deriv (fun x ↦ gC + gSi + gO - 2 * (gO + tau * y) / 2 - ((gA + 3 * gSi + 2 * gN) / 3 - 4 / 3 * (gN + tau * x) / 2)) x) / deriv (fun y ↦ gC + gSi + gO - 2 * (gO + tau * y) / 2 - ((gA + 3 * gSi + 2 * gN) / 3 - 4 / 3 * (gN + tau * x) / 2)) y = 2 / 3 := by
  have hder1 : HasDerivAt (fun x ↦ gC + gSi + gO - 2 * (gO + tau * y) / 2 - ((gA + 3 * gSi + 2 * gN) / 3 - 4 / 3 * (gN + tau * x) / 2)) _ x :=
    ((((((hasDerivAt_id' _).const_mul tau).const_add gN).const_mul (4 / 3)).div_const 2).const_sub ((gA + 3 * gSi + 2 * gN) / 3)).const_sub (gC + gSi + gO - 2 * (gO + tau * y) / 2)
  have hder2 : HasDerivAt (fun y ↦ gC + gSi + gO - 2 * (gO + tau * y) / 2 - ((gA + 3 * gSi + 2 * gN) / 3 - 4 / 3 * (gN + tau * x) / 2)) _ y :=
    ((((((hasDerivAt_id' _).const_mul tau).const_add gO).const_mul 2).div_const 2).const_sub (gC + gSi + gO)).sub_const ((gA + 3 * gSi + 2 * gN) / 3 - 4 / 3 * (gN + tau * x) / 2)
  rw [hder1.deriv, hder2.deriv]
  field_simp
  ring

/-- The reduced potential of Si₂N₂O minus that of Si₃N₄ is d1/(6RT) + x/6 − y/4, where d1 = 3gB − 2gA. -/
theorem oxynitride_minus_nitride_potential_from_reaction_energy (x y gA gB tau d1 phA phB : ℝ) (htau : 0 < tau) (ed1 : d1 = 3 * gB - 2 * gA)
    (ephA : phA = gA / (3 * tau) - 2 * x / 3) (ephB : phB = gB / (2 * tau) - x / 2 - y / 4) :
    phB - phA = d1 / (6 * tau) + x / 6 - y / 4 := by
  subst ephB ephA ed1
  ring

/-- The reduced potential of SiO₂ minus that of Si₂N₂O is d2/(2RT) + x/2 − 3y/4, where d2 = 2gC − gB. -/
theorem silica_minus_oxynitride_potential_from_reaction_energy (x y gB gC tau d2 phB phC : ℝ) (htau : 0 < tau) (ed2 : d2 = 2 * gC - gB)
    (ephB : phB = gB / (2 * tau) - x / 2 - y / 4) (ephC : phC = gC / tau - y) :
    phC - phB = d2 / (2 * tau) + x / 2 - 3 * y / 4 := by
  subst ephC ephB ed2
  ring

/-- On the line yab = 2x/3 + 2·d1/(3RT), Si₂N₂O and Si₃N₄ have equal reduced potentials. -/
theorem nitride_oxynitride_potentials_equal_on_boundary (x gA gB tau phA d1 yab : ℝ) (htau : 0 < tau) (ephA : phA = gA / (3 * tau) - 2 * x / 3)
    (ed1 : d1 = 3 * gB - 2 * gA) (eyab : yab = 2 * x / 3 + 2 * d1 / (3 * tau)) :
    gB / (2 * tau) - x / 2 - yab / 4 = phA := by
  subst eyab ed1 ephA
  ring

/-- On the line ybc = 2x/3 + 2·d2/(3RT), SiO₂ and Si₂N₂O have equal reduced potentials. -/
theorem oxynitride_silica_potentials_equal_on_boundary (x gB gC tau d2 ybc : ℝ) (htau : 0 < tau) (ed2 : d2 = 2 * gC - gB)
    (eybc : ybc = 2 * x / 3 + 2 * d2 / (3 * tau)) :
    gC / tau - ybc = gB / (2 * tau) - x / 2 - ybc / 4 := by
  subst eybc ed2
  ring

/-- The reduced potential of Si₂N₂O minus that of Si₃N₄ is −(y − yab)/4, with yab taken at the same nitrogen pressure. -/
theorem oxynitride_minus_nitride_potential_from_boundary_offset (x y gA gB tau phA phB d1 yab : ℝ) (htau : 0 < tau)
    (ephA : phA = gA / (3 * tau) - 2 * x / 3) (ephB : phB = gB / (2 * tau) - x / 2 - y / 4)
    (ed1 : d1 = 3 * gB - 2 * gA) (eyab : yab = 2 * x / 3 + 2 * d1 / (3 * tau)) :
    phB - phA = (-(y - yab)) / 4 := by
  subst eyab ed1 ephB ephA
  ring

/-- The reduced potential of SiO₂ minus that of Si₂N₂O is −3(y − ybc)/4, with ybc taken at the same nitrogen pressure. -/
theorem silica_minus_oxynitride_potential_from_boundary_offset (x y gB gC tau phB phC d2 ybc : ℝ) (htau : 0 < tau)
    (ephB : phB = gB / (2 * tau) - x / 2 - y / 4) (ephC : phC = gC / tau - y)
    (ed2 : d2 = 2 * gC - gB) (eybc : ybc = 2 * x / 3 + 2 * d2 / (3 * tau)) :
    phC - phB = (-3) * (y - ybc) / 4 := by
  subst eybc ed2 ephC ephB
  ring

/-- The standard Gibbs energy of oxidising Si₂N₂O to SiO₂ minus that of oxidising Si₃N₄ to Si₂N₂O, each per mole of N₂ released, is −2 times the Gibbs energy change of Si₃N₄ + SiO₂ → 2Si₂N₂O. -/
theorem oxidation_energy_difference_eq_neg_two_reaction_energy (gA gB gC d1 d2 dr : ℝ) (ed1 : d1 = 3 * gB - 2 * gA) (ed2 : d2 = 2 * gC - gB)
    (edr : dr = 2 * gB - gA - gC) :
    d2 - d1 = (-2) * dr := by
  subst edr ed2 ed1
  ring

end BoundariesOfSiNOBetween
